import Mathlib

/-!
# Radial pressure of a heated elastic–plastic via

A long cylindrical metal via is heated inside an infinite, isotropic elastic matrix. The fill is elastic and perfectly plastic with a von Mises yield condition. Strains are small, and the total axial strain relative to the freely expanded matrix is zero.

The via has radius a, r is the distance from its axis, and x is the radial pressure on its wall, positive in compression. The misfit strain sE is the free linear thermal strain of the fill minus that of the matrix. sY is the yield stress of the fill, sKf its bulk modulus, sGf its shear modulus and lam = sKf − 2·sGf/3 its first Lamé constant. sGm is the shear modulus of the matrix. pelform is the radial pressure before yield, and eyform is the misfit strain at which yield starts.
-/

open Real

namespace RadialPressureOfAHeatedElastic

/-- The radial stress −x·a²/r² and the hoop stress +x·a²/r² in the matrix satisfy the equation of radial equilibrium. -/
theorem matrix_stress_satisfies_radial_equilibrium (x r a : ℝ) (hx : 0 < x) (hr : 0 < r) (ha : 0 < a) :
    deriv (fun r ↦ (-x) * a ^ 2 / r ^ 2) r + ((-x) * a ^ 2 / r ^ 2 - x * a ^ 2 / r ^ 2) / r = 0 := by
  have hder : HasDerivAt (fun r ↦ (-x) * a ^ 2 / r ^ 2) _ r :=
    (hasDerivAt_const _ ((-x) * a ^ 2)).fun_div ((hasDerivAt_id' _).fun_pow 2) (by positivity)
  rw [hder.deriv]
  field_simp
  ring

/-- At the misfit strain where yield starts, the formula for the radial pressure after yield gives sY·sGm/sGf. -/
theorem plastic_pressure_at_yield_onset (sY sKf sGm sGf eyform : ℝ) (hsY : 0 < sY) (hsKf : 0 < sKf) (hsGm : 0 < sGm)
    (hsGf : 0 < sGf)
    (eeyform : eyform = sY / 3 * (1 / sGf + sGm / (sGf * sKf) + 1 / (3 * sKf))) :
    (3 * eyform - sY / (3 * sKf)) / (1 / sGm + 1 / sKf) = sY * sGm / sGf := by
  subst eeyform
  field_simp
  ring

/-- The radial pressure before yield, written with the first Lamé constant of the fill, equals the expression in terms of the bulk and shear moduli. -/
theorem elastic_pressure_lame_form_eq_bulk_form (sE sKf sGm sGf lam pelform : ℝ) (hsE : 0 < sE) (hsKf : 0 < sKf) (hsGm : 0 < sGm)
    (hsGf : 0 < sGf) (hne : 2 * lam + 2 * sGf + 2 * sGm ≠ 0) (elam : lam = sKf - 2 * sGf / 3)
    (epelform : pelform = 3 * sE / (1 / sGm + 1 / sKf + sGf / (3 * sKf * sGm))) :
    2 * sGm * 3 * sKf * sE / (2 * lam + 2 * sGf + 2 * sGm) = pelform := by
  subst epelform elam
  grind

/-- At the misfit strain where yield starts, the formula for the radial pressure before yield gives sY·sGm/sGf. -/
theorem elastic_pressure_at_yield_onset (sY sKf sGm sGf eyform : ℝ) (hsY : 0 < sY) (hsKf : 0 < sKf) (hsGm : 0 < sGm)
    (hsGf : 0 < sGf)
    (eeyform : eyform = sY / 3 * (1 / sGf + sGm / (sGf * sKf) + 1 / (3 * sKf))) :
    3 * eyform / (1 / sGm + 1 / sKf + sGf / (3 * sKf * sGm)) = sY * sGm / sGf := by
  subst eeyform
  field_simp

/-- At fixed misfit strain and moduli, the derivative of the radial pressure after yield with respect to the yield stress is −sGm/(3(sKf + sGm)). -/
theorem deriv_plastic_pressure_wrt_yield_stress (sE sY sKf sGm : ℝ) (hsE : 0 < sE) (hsY : 0 < sY) (hsKf : 0 < sKf) (hsGm : 0 < sGm) :
    deriv (fun sY ↦ (3 * sE - sY / (3 * sKf)) / (1 / sGm + 1 / sKf)) sY = (-sGm) / (3 * (sKf + sGm)) := by
  have hder : HasDerivAt (fun sY ↦ (3 * sE - sY / (3 * sKf)) / (1 / sGm + 1 / sKf)) _ sY :=
    (((hasDerivAt_id' _).div_const (3 * sKf)).const_sub (3 * sE)).div_const (1 / sGm + 1 / sKf)
  rw [hder.deriv]
  field_simp

end RadialPressureOfAHeatedElastic
